import Mathlib

/-!
# Emission from gap states in a depleted amorphous silicon-germanium layer after a bias step

A reverse bias is applied to an amorphous silicon-germanium layer with non-injecting contacts and then held. Without capture, a gap state emits electrons at the constant rate a when filled and holes at the constant rate b when empty, so its occupation f obeys df/dt = −a·f + b·(1 − f). The leakage current is an integral of the emission over the energy E of the states. The variable x = (E − E*)/kT is the energy, in units of kT, measured from the level E* where both rates equal e₀; thus a = e₀·exp(x) and b = e₀·exp(−x). In the occupation theorem, s is the time t since the step and y is the initial occupation. In the antiderivative theorem, s is the scaled time e₀t, so that exp(−2s·cosh x) is the relaxation factor exp(−(a + b)t).
-/

open Real

namespace EmissionFromGapStatesInA

/-- For positive emission rates a and b and positive initial occupation y, the occupation f(s) = b/(a + b) + (y − b/(a + b))·exp(−(a + b)s) satisfies df/ds = −a·f + b·(1 − f) at every time s > 0. -/
theorem relaxing_occupation_solves_rate_equation (a b s y : ℝ) (ha : 0 < a) (hb : 0 < b) (hs : 0 < s) (hy : 0 < y) :
    deriv (fun s ↦ b / (a + b) + (y - b / (a + b)) * exp ((-(a + b)) * s)) s = (-a) * (b / (a + b) + (y - b / (a + b)) * exp ((-(a + b)) * s)) + b * (1 - b / (a + b) - (y - b / (a + b)) * exp ((-(a + b)) * s)) := by
  have hder : HasDerivAt (fun s ↦ b / (a + b) + (y - b / (a + b)) * exp ((-(a + b)) * s)) _ s :=
    (((hasDerivAt_id' _).const_mul (-(a + b))).exp.const_mul (y - b / (a + b))).const_add (b / (a + b))
  rw [hder.deriv]
  field_simp
  ring

/-- At a fixed scaled time s > 0, the derivative of −exp(−2s·cosh x)/(2s) with respect to the scaled energy x is sinh x·exp(−2s·cosh x). -/
theorem antiderivative_of_sinh_times_relaxation_factor (x s : ℝ) (hs : 0 < s) :
    deriv (fun x ↦ (-exp ((-2) * s * cosh x)) / (2 * s)) x = sinh x * exp ((-2) * s * cosh x) := by
  have hder : HasDerivAt (fun x ↦ (-exp ((-2) * s * cosh x)) / (2 * s)) _ x :=
    ((hasDerivAt_id' _).cosh.const_mul ((-2) * s)).exp.fun_neg.div_const (2 * s)
  rw [hder.deriv]
  field_simp

/-- For every scaled energy x, the factor sinh x·tanh x in the integrand of the transient current equals sinh x − exp(−x)·tanh x. -/
theorem sinh_mul_tanh_eq_sinh_sub_exp_neg_mul_tanh (x : ℝ) :
    sinh x * tanh x = sinh x - exp (-x) * tanh x := by
  simp only [Real.sinh_eq, Real.cosh_eq, Real.tanh_eq_sinh_div_cosh]
  field_simp
  ring

end EmissionFromGapStatesInA
